import Mathlib

/-!
# Force, stiffness and sensitivity of a condenser microphone with parasitic capacitance

A condenser microphone's diaphragm is a rigid piston (area Aq, spring stiffness kq) parallel to a grounded backplate. At bias voltage Vq the gap is gq (permittivity epq, no fringing); x is the displacement from there toward the backplate. The gap capacitance is Cx, or C0q at x=0. A parasitic capacitance Cpq lies in parallel; Ctq is the total C0q+Cpq, and etq=C0q/Ctq is the divider ratio. Both capacitors together hold charge Qq at voltage ux. The electrostatic force Fx toward the backplate is minus the x-derivative of the stored energy Qq²/(2(Cx+Cpq)) at fixed Qq. The electrostatic stiffness is keq=C0q·Vq²/gq²; the net stiffness is kvq=kq−keq at constant voltage and kfq=kq−keq·Cpq/Ctq at fixed total charge. The small-signal sensitivity (voltage per pressure) at fixed total charge is taken as −(Aq·Vq/gq)·etq/kfq. The coupling coefficient is Gq=C0q·Vq/gq.
-/

open Real

namespace ForceStiffnessAndSensitivityOfA

/-- The electrostatic force, obtained from the stored energy at fixed total charge, equals half the squared voltage times the derivative of the gap capacitance with respect to displacement. -/
theorem force_eq_half_voltage_sq_mul_capacitance_slope (Aq gq epq Cpq Qq x Fx Cx ux : ℝ) (hAq : 0 < Aq) (hgq : 0 < gq) (hepq : 0 < epq)
    (hCpq : 0 < Cpq) (hQq : 0 < Qq) (hne : 2 * (epq * Aq / (gq - x) + Cpq) ≠ 0)
    (hne1 : gq - x ≠ 0) (hne2 : Cx + Cpq ≠ 0)
    (eFx : Fx = -deriv (fun x ↦ Qq ^ 2 / (2 * (epq * Aq / (gq - x) + Cpq))) x)
    (eCx : Cx = epq * Aq / (gq - x)) (eux : ux = Qq / (Cx + Cpq)) :
    Fx = ux ^ 2 * deriv (fun x ↦ epq * Aq / (gq - x)) x / 2 := by
  subst eux eCx eFx
  have hder1 : HasDerivAt (fun x ↦ Qq ^ 2 / (2 * (epq * Aq / (gq - x) + Cpq))) _ x :=
    (hasDerivAt_const _ (Qq ^ 2)).fun_div ((((hasDerivAt_const _ (epq * Aq)).fun_div ((hasDerivAt_id' _).const_sub gq) hne1).add_const Cpq).const_mul 2) hne
  have hder2 : HasDerivAt (fun x ↦ epq * Aq / (gq - x)) _ x :=
    (hasDerivAt_const _ (epq * Aq)).fun_div ((hasDerivAt_id' _).const_sub gq) hne1
  rw [hder1.deriv, hder2.deriv]
  field_simp
  ring

/-- The electrostatic force equals the square of the charge Cx·ux on the diaphragm alone, divided by 2·epq·Aq. -/
theorem force_in_terms_of_diaphragm_charge (Aq gq epq Cpq Qq x Cx Fx ux : ℝ) (hAq : 0 < Aq) (hgq : 0 < gq) (hepq : 0 < epq)
    (hCpq : 0 < Cpq) (hQq : 0 < Qq) (hne : gq - x ≠ 0)
    (hne1 : 2 * (epq * Aq / (gq - x) + Cpq) ≠ 0) (hne2 : Cx + Cpq ≠ 0)
    (eCx : Cx = epq * Aq / (gq - x))
    (eFx : Fx = -deriv (fun x ↦ Qq ^ 2 / (2 * (epq * Aq / (gq - x) + Cpq))) x)
    (eux : ux = Qq / (Cx + Cpq)) :
    Fx = (Cx * ux) ^ 2 / (2 * epq * Aq) := by
  subst eux eFx eCx
  have hder : HasDerivAt (fun x ↦ Qq ^ 2 / (2 * (epq * Aq / (gq - x) + Cpq))) _ x :=
    (hasDerivAt_const _ (Qq ^ 2)).fun_div ((((hasDerivAt_const _ (epq * Aq)).fun_div ((hasDerivAt_id' _).const_sub gq) hne).add_const Cpq).const_mul 2) hne1
  rw [hder.deriv]
  field_simp
  ring

/-- The net stiffness at fixed total charge equals the net stiffness at constant voltage plus the divider ratio times the electrostatic stiffness. -/
theorem fixed_charge_stiffness_from_constant_voltage_stiffness (Aq gq Vq epq kq Cpq C0q Ctq etq keq kfq kvq : ℝ) (hAq : 0 < Aq) (hgq : 0 < gq)
    (hVq : 0 < Vq) (hepq : 0 < epq) (hkq : 0 < kq) (hCpq : 0 < Cpq)
    (eC0q : C0q = epq * Aq / gq) (eCtq : Ctq = C0q + Cpq) (eetq : etq = C0q / Ctq)
    (ekeq : keq = C0q * Vq ^ 2 / gq ^ 2) (ekfq : kfq = kq - keq * Cpq / Ctq)
    (ekvq : kvq = kq - keq) :
    kfq = kvq + etq * keq := by
  subst ekvq ekfq ekeq eetq eCtq eC0q
  field_simp
  ring

/-- With zero parasitic capacitance, the electrostatic force at fixed charge is Qq²/(2·epq·Aq), which does not depend on the displacement. -/
theorem force_independent_of_displacement_without_parasitic_capacitance (Aq gq epq Qq x : ℝ) (hAq : 0 < Aq) (hgq : 0 < gq) (hepq : 0 < epq) (hQq : 0 < Qq)
    (hne : 2 * (epq * Aq / (gq - x) + 0) ≠ 0) (hne1 : gq - x ≠ 0) :
    -deriv (fun x ↦ Qq ^ 2 / (2 * (epq * Aq / (gq - x) + 0))) x = Qq ^ 2 / (2 * epq * Aq) := by
  have hder : HasDerivAt (fun x ↦ Qq ^ 2 / (2 * (epq * Aq / (gq - x) + 0))) _ x :=
    (hasDerivAt_const _ (Qq ^ 2)).fun_div ((((hasDerivAt_const _ (epq * Aq)).fun_div ((hasDerivAt_id' _).const_sub gq) hne1).add_const 0).const_mul 2) hne
  rw [hder.deriv]
  field_simp
  ring

/-- With the voltage held at Vq, the derivative of the diaphragm charge with respect to displacement at x = 0 equals the coupling coefficient C0q·Vq/gq. -/
theorem diaphragm_charge_slope_eq_coupling_coefficient (Aq gq Vq epq C0q Gq : ℝ) (hAq : 0 < Aq) (hgq : 0 < gq) (hVq : 0 < Vq) (hepq : 0 < epq)
    (hne : gq - 0 ≠ 0) (eC0q : C0q = epq * Aq / gq) (eGq : Gq = C0q * Vq / gq) :
    deriv (fun x ↦ epq * Aq / (gq - x) * Vq) 0 = Gq := by
  subst eGq eC0q
  have hder : HasDerivAt (fun x ↦ epq * Aq / (gq - x) * Vq) _ 0 :=
    ((hasDerivAt_const _ (epq * Aq)).fun_div ((hasDerivAt_id' _).const_sub gq) (by positivity)).mul_const Vq
  rw [hder.deriv]
  ring

/-- When the spring stiffness is set equal to the electrostatic stiffness keq (the pull-in condition), the expression for the sensitivity reduces to −Aq·Vq/(gq·keq), which does not contain the parasitic capacitance. -/
theorem sensitivity_formula_at_zero_constant_voltage_stiffness (Aq gq Vq epq Cpq C0q keq : ℝ) (hAq : 0 < Aq) (hgq : 0 < gq) (hVq : 0 < Vq)
    (hepq : 0 < epq) (hCpq : 0 < Cpq)
    (hne : keq - epq * Aq / gq * Vq ^ 2 / gq ^ 2 * Cpq / (epq * Aq / gq + Cpq) ≠ 0)
    (eC0q : C0q = epq * Aq / gq) (ekeq : keq = C0q * Vq ^ 2 / gq ^ 2) :
    (-Aq) * Vq / gq * (epq * Aq / gq / (epq * Aq / gq + Cpq)) / (keq - epq * Aq / gq * Vq ^ 2 / gq ^ 2 * Cpq / (epq * Aq / gq + Cpq)) = (-Aq) * Vq / (gq * keq) := by
  subst ekeq eC0q
  field_simp
  ring

end ForceStiffnessAndSensitivityOfA
